import Mathlib

/-!
# Current balance and turn-off gain of a MOS-controlled thyristor

A latched thyristor is turned off by a MOSFET, the off-FET, that connects its n base to the anode metal and so bypasses the p-emitter junction. The state is static, without avalanche multiplication, and the gains do not depend on current. Jt is the device current density and Jo the part carried by the off-FET, both per cell area. b1 and b2 are the forward common-base gains of the n-p-n transistor and of the shorted p-n-p transistor. JRs is the current density that the middle junction itself injects, positive under forward bias; the fractions q1 and q2 of it reach the emitter junctions of the n-p-n and p-n-p transistors. The turn-off gain b2/(b1 + b2 − 1) is the ratio Jt/Jo at which JRs is zero.
-/

open Real

namespace CurrentBalanceAndTurnOffGain

/-- With JRs = ((b1 + b2 − 1)·Jt − b2·Jo)/(1 − b1·q1 − b2·q2), the currents collected from the two emitters, minus JRs, add up to the device current density Jt. -/
theorem middle_junction_current_satisfies_balance (Jt Jo b1 b2 q1 q2 JRs : ℝ) (hJt : 0 < Jt) (hJo : 0 < Jo) (hb1 : 0 < b1) (hb2 : 0 < b2)
    (hq1 : 0 < q1) (hq2 : 0 < q2) (hne : 1 - b1 * q1 - b2 * q2 ≠ 0)
    (eJRs : JRs = ((b1 + b2 - 1) * Jt - b2 * Jo) / (1 - b1 * q1 - b2 * q2)) :
    b1 * (Jt + q1 * JRs) + b2 * (Jt - Jo + q2 * JRs) - JRs = Jt := by
  subst eJRs
  field_simp
  ring

/-- When the off-FET carries the fraction (b1 + b2 − 1)/b2 of the device current, the fraction left for the p-emitter junction is (1 − b1)/b2. -/
theorem emitter_current_fraction_at_turn_off_limit (b1 b2 : ℝ) (hb1 : 0 < b1) (hb2 : 0 < b2) :
    1 - (b1 + b2 - 1) / b2 = (1 - b1) / b2 := by
  field_simp
  ring

/-- The derivative of the turn-off gain with respect to b1, the gain of the n-p-n transistor, is −b2/(b1 + b2 − 1)². -/
theorem deriv_turn_off_gain_wrt_npn_gain (b1 b2 : ℝ) (hb1 : 0 < b1) (hb2 : 0 < b2) (hne : b1 + b2 - 1 ≠ 0)
    (hne1 : (b1 + b2 - 1) ^ 2 ≠ 0) :
    deriv (fun b1 ↦ b2 / (b1 + b2 - 1)) b1 = (-b2) / (b1 + b2 - 1) ^ 2 := by
  have hder : HasDerivAt (fun b1 ↦ b2 / (b1 + b2 - 1)) _ b1 :=
    (hasDerivAt_const _ b2).fun_div (((hasDerivAt_id' _).add_const b2).sub_const 1) hne
  rw [hder.deriv]
  ring

/-- The derivative of the turn-off gain with respect to b2, the gain of the shorted p-n-p transistor, is −(1 − b1)/(b1 + b2 − 1)². -/
theorem deriv_turn_off_gain_wrt_shorted_pnp_gain (b1 b2 : ℝ) (hb1 : 0 < b1) (hb2 : 0 < b2) (hne : b1 + b2 - 1 ≠ 0)
    (hne1 : (b1 + b2 - 1) ^ 2 ≠ 0) :
    deriv (fun b2 ↦ b2 / (b1 + b2 - 1)) b2 = (-(1 - b1)) / (b1 + b2 - 1) ^ 2 := by
  have hder : HasDerivAt (fun b2 ↦ b2 / (b1 + b2 - 1)) _ b2 :=
    (hasDerivAt_id' _).fun_div (((hasDerivAt_id' _).const_add b1).sub_const 1) hne
  rw [hder.deriv]
  ring

end CurrentBalanceAndTurnOffGain
